import Mathlib

/-!
# Hydrogenic 1s → 3d quadrupole transition: oscillator strength, emission rate, retardation and nuclear mass

A spinless Schrödinger electron of mass m, bound to charge Ze, couples to light in first order. f is the 1s → 3d quadrupole oscillator strength summed over the five 3d states, and A is the emission rate. Zs is Z; zt is ζ = Zα ≪ 1, with α the fine-structure constant.

For a fixed nucleus, r is the radius in units of a = ħ/(mcζ), R10 the 1s radial function, and u = 3κ/4, where κ = ka for wave number k. fu is f with the full plane wave (retardation) at fixed ħω = (4/9)ζ²mc². The transition amplitude T is taken as given.

For nuclear mass M, eta is η = m/M, and qfac is the factor on the quadrupole moment at given electron–nucleus separation. gf and gA are the mass factors multiplying f and A at leading order in ζ.
-/

open Real

namespace HydrogenicSDQuadrupoleTransitionOscillator

/-- The derivative of the 1s radial function R₁₀ = 2 exp(−r) with respect to r is −R₁₀. -/
theorem deriv_radial_1s_eq_neg (r R10 : ℝ) (hr : 0 < r) (eR10 : R10 = 2 * exp (-r)) :
    deriv (fun r ↦ 2 * exp (-r)) r = -R10 := by
  subst eR10
  have hder : HasDerivAt (fun r ↦ 2 * exp (-r)) _ r :=
    (hasDerivAt_id' _).fun_neg.exp.const_mul 2
  rw [hder.deriv]
  ring

/-- With the amplitude |T| = (32√2/81) κ/(16/9 + κ²)³ and κ = 4u/3, the oscillator strength (9/2)|T|² equals (9/32)²u²/(1 + u²)⁶. -/
theorem oscillator_strength_from_amplitude (u fu : ℝ) (hu : 0 < u) (efu : fu = (9 / 32) ^ 2 * u ^ 2 / (1 + u ^ 2) ^ 6) :
    9 / 2 * (32 * √2 / 81 * (4 * u / 3) / (16 / 9 + (4 * u / 3) ^ 2) ^ 3) ^ 2 = fu := by
  subst efu
  field_simp
  rw [Real.sq_sqrt (by positivity)]
  ring

/-- At the resonance value u = ζ/3, the oscillator strength (9/32)²u²/(1 + u²)⁶ equals f₀ = (3/32)²ζ² times the retardation factor (1 + ζ²/9)⁻⁶. -/
theorem oscillator_strength_at_resonance (zt : ℝ) (hzt : 0 < zt) :
    (9 / 32) ^ 2 * (zt / 3) ^ 2 / (1 + (zt / 3) ^ 2) ^ 6 = (3 / 32) ^ 2 * zt ^ 2 / (1 + zt ^ 2 / 9) ^ 6 := by
  ring

/-- Inserting ħω = (4/9)ζ²mc² and f₀ = (3/32)²ζ² into Einstein's relation A = 2αħω²f/(5mc²) gives the rate ζ⁶/(2⁵·3²·5) in units of αmc²/ħ. -/
theorem leading_emission_rate_from_einstein_relation (zt : ℝ) (hzt : 0 < zt) :
    2 / 5 * (4 / 9 * zt ^ 2) ^ 2 * (3 / 32) ^ 2 * zt ^ 2 = zt ^ 6 / (2 ^ 5 * 3 ^ 2 * 5) := by
  ring

/-- The square of the quadrupole factor 1/(1 + η)² − Zη²/(1 + η)², times (1 + η)⁻³ from ω³ and (1 + η)⁴ from the fourth power of length, equals the oscillator strength's mass factor (1 − Zη²)²/(1 + η)³. -/
theorem oscillator_strength_mass_factor (eta Zs gf qfac : ℝ) (heta : 0 < eta) (hZs : 0 < Zs)
    (egf : gf = (1 - Zs * eta ^ 2) ^ 2 / (1 + eta) ^ 3)
    (eqfac : qfac = (1 / (1 + eta)) ^ 2 - Zs * (eta / (1 + eta)) ^ 2) :
    qfac ^ 2 * (1 / (1 + eta) ^ 3) * (1 + eta) ^ 4 = gf := by
  subst eqfac egf
  field_simp

/-- The square of the same quadrupole factor, times (1 + η)⁻⁵ from ω⁵ and (1 + η)⁴ from the fourth power of length, equals the emission rate's mass factor (1 − Zη²)²/(1 + η)⁵. -/
theorem emission_rate_mass_factor (eta Zs gA qfac : ℝ) (heta : 0 < eta) (hZs : 0 < Zs)
    (egA : gA = (1 - Zs * eta ^ 2) ^ 2 / (1 + eta) ^ 5)
    (eqfac : qfac = (1 / (1 + eta)) ^ 2 - Zs * (eta / (1 + eta)) ^ 2) :
    qfac ^ 2 * (1 / (1 + eta) ^ 5) * (1 + eta) ^ 4 = gA := by
  subst eqfac egA
  field_simp

/-- The derivative of the oscillator strength's mass factor (1 − Zη²)²/(1 + η)³ with respect to η is −3 at η = 0. -/
theorem oscillator_strength_mass_factor_slope_at_zero (Zs : ℝ) (hZs : 0 < Zs) (hne : (1 + 0) ^ 3 ≠ 0) :
    deriv (fun eta ↦ (1 - Zs * eta ^ 2) ^ 2 / (1 + eta) ^ 3) 0 = -3 := by
  have hder : HasDerivAt (fun eta ↦ (1 - Zs * eta ^ 2) ^ 2 / (1 + eta) ^ 3) _ 0 :=
    (((((hasDerivAt_id' _).fun_pow 2).const_mul Zs).const_sub 1).fun_pow 2).fun_div (((hasDerivAt_id' _).const_add 1).fun_pow 3) (by positivity)
  rw [hder.deriv]
  ring

/-- The derivative of the emission rate's mass factor (1 − Zη²)²/(1 + η)⁵ with respect to η is −5 at η = 0. -/
theorem emission_rate_mass_factor_slope_at_zero (Zs : ℝ) (hZs : 0 < Zs) (hne : (1 + 0) ^ 5 ≠ 0) :
    deriv (fun eta ↦ (1 - Zs * eta ^ 2) ^ 2 / (1 + eta) ^ 5) 0 = -5 := by
  have hder : HasDerivAt (fun eta ↦ (1 - Zs * eta ^ 2) ^ 2 / (1 + eta) ^ 5) _ 0 :=
    (((((hasDerivAt_id' _).fun_pow 2).const_mul Zs).const_sub 1).fun_pow 2).fun_div (((hasDerivAt_id' _).const_add 1).fun_pow 5) (by positivity)
  rw [hder.deriv]
  ring

/-- At η = 1/√Z, the electron's term 1/(1 + η)² and the nucleus's term −Zη²/(1 + η)² in the quadrupole factor sum to zero. -/
theorem quadrupole_moments_cancel_at_inv_sqrt_charge (Zs : ℝ) (hZs : 0 < Zs) :
    (1 / (1 + 1 / √Zs)) ^ 2 - Zs * (1 / √Zs / (1 + 1 / √Zs)) ^ 2 = 0 := by
  field_simp
  rw [Real.sq_sqrt (by positivity)]
  ring

/-- At η = 2ζ²/9, the leading fractional reductions of the oscillator strength, 3η from the nuclear mass and (2/3)ζ² from retardation, are equal. -/
theorem mass_and_retardation_corrections_equal_at_crossover (zt : ℝ) (hzt : 0 < zt) :
    3 * (2 * zt ^ 2 / 9) = 2 / 3 * zt ^ 2 := by
  ring

end HydrogenicSDQuadrupoleTransitionOscillator
